import Mathlib

/-!
# Broken bonds and Miller indices of fcc crystal faces

A face-centred cubic crystal with cubic lattice constant a is cut along a plane. The atoms stay on their lattice sites, and only nearest-neighbour bonds, all of equal strength, contribute to the energy. The Miller indices of the face, from largest to smallest, are ho, ko, l1 in the first theorem and h1, k1, l1 in the other two. They are treated as positive real numbers. In the first theorem, p1 = ko − l1 and q1 = ho − ko are the gaps between successive indices. N is the length of the index vector, the square root of the sum of the three squared indices. In this model the surface energy per area is proportional to (2·h1 + k1)/N, whose square is 3 for the face (111) and 5 for (210).
-/

open Real

namespace BrokenBondsAndMillerIndicesOf

/-- For indices ho > ko > l1 > 0, the absolute projections of the six nearest-neighbour bond directions on the face normal, in units of a/(2N), add up to 4·ho + 2·ko. -/
theorem sum_abs_bond_projections_on_face_normal (l1 p1 q1 ko ho : ℝ) (hl1 : 0 < l1) (hp1 : 0 < p1) (hq1 : 0 < q1) (eko : ko = l1 + p1)
    (eho : ho = ko + q1) :
    |ho + ko| + |ho - ko| + |ho + l1| + |ho - l1| + |ko + l1| + |ko - l1| = 4 * ho + 2 * ko := by
  subst eho eko
  grind

/-- The difference (2·h1 + k1)² − 3N² equals (h1 − k1)(h1 + 5·k1) + 3(k1² − l1²). -/
theorem bond_factor_sq_sub_three_mul_index_norm_sq (h1 k1 l1 : ℝ) (hh1 : 0 < h1) (hk1 : 0 < k1) (hl1 : 0 < l1) :
    (2 * h1 + k1) ^ 2 - 3 * (h1 ^ 2 + k1 ^ 2 + l1 ^ 2) = (h1 - k1) * (h1 + 5 * k1) + 3 * (k1 ^ 2 - l1 ^ 2) := by
  ring

/-- The difference 5N² − (2·h1 + k1)² equals the sum of squares (h1 − 2·k1)² + 5·l1². -/
theorem five_mul_index_norm_sq_sub_bond_factor_sq (h1 k1 l1 : ℝ) (hh1 : 0 < h1) (hk1 : 0 < k1) (hl1 : 0 < l1) :
    5 * (h1 ^ 2 + k1 ^ 2 + l1 ^ 2) - (2 * h1 + k1) ^ 2 = (h1 - 2 * k1) ^ 2 + 5 * l1 ^ 2 := by
  ring

end BrokenBondsAndMillerIndicesOf
